import Mathlib

/-!
# Poole to Poole–Frenkel crossover in a two-trap model

Two Coulombic traps (charge +q when empty, pointlike bound states) lie in a dielectric of permittivity ε. A uniform field F pushes an electron from the trap at x=0 towards the empty trap at x=a. Define s = x/a, W = q²/(πεa) and the reduced field f = F/F_c, with F_c = q/(πεa²).

The barrier lowering Δ, relative to an isolated trap at zero field, is W times the minimum over 0<s<1 of

g(s) = 1/(4s) + fs + s/(4(1−s)),

whose last term comes from the neighbour. This minimum marks the barrier's saddle and satisfies f = (1/s² − 1/(1−s)²)/4. Its position is written s = (1−t)/2, so t is the saddle's displacement from the midpoint towards the starting trap, in units of a/2. Equating the slope dΔ/d√F to √(q³/(πε_app)) defines the apparent permittivity, giving ε_app/ε = (1+t)²/(4t).
-/

open Real

namespace PooleToPooleFrenkelCrossoverIn

/-- For t > 0 and t ≠ 1, the reduced field (1/s² − 1/(1−s)²)/4 given by the saddle condition at s = (1−t)/2 equals 4t/(1−t²)². -/
theorem reduced_field_in_terms_of_saddle_displacement (t : ℝ) (ht : 0 < t) (hne : ((1 - t) / 2) ^ 2 ≠ 0) (hne1 : (1 - (1 - t) / 2) ^ 2 ≠ 0)
    (hne2 : (1 - t ^ 2) ^ 2 ≠ 0) :
    (1 / ((1 - t) / 2) ^ 2 - 1 / (1 - (1 - t) / 2) ^ 2) / 4 = 4 * t / (1 - t ^ 2) ^ 2 := by
  grind

/-- For t > 0 and t ≠ 1, the reduced lowering g(s) at s = (1−t)/2 and f = 4t/(1−t²)² equals 3/4 + t(2+t+t²)/((1−t)(1+t)²). -/
theorem barrier_lowering_in_terms_of_saddle_displacement (t : ℝ) (ht : 0 < t) (hne : 4 * ((1 - t) / 2) ≠ 0) (hne1 : (1 - t ^ 2) ^ 2 ≠ 0)
    (hne2 : 4 * (1 - (1 - t) / 2) ≠ 0) (hne3 : (1 - t) * (1 + t) ^ 2 ≠ 0) :
    1 / (4 * ((1 - t) / 2)) + 4 * t / (1 - t ^ 2) ^ 2 * ((1 - t) / 2) + (1 - t) / 2 / (4 * (1 - (1 - t) / 2)) = 3 / 4 + t * (2 + t + t ^ 2) / ((1 - t) * (1 + t) ^ 2) := by
  grind

/-- At the midpoint s = 1/2 between the traps, g equals 3/4 + f/2, the Poole lowering in units of W. -/
theorem midpoint_value_is_poole_lowering (f : ℝ) (hf : 0 < f) :
    1 / (4 * (1 / 2)) + f * (1 / 2) + 1 / 2 / (4 * (1 - 1 / 2)) = 3 / 4 + f / 2 := by
  ring

/-- For f > 0, the isolated-trap terms 1/(4s) + fs, evaluated at the isolated trap's saddle position s = 1/(2√f), sum to √f, the Poole–Frenkel lowering in units of W. -/
theorem isolated_trap_saddle_value_is_poole_frenkel_lowering (f : ℝ) (hf : 0 < f) :
    1 / (4 * (1 / (2 * √f))) + f * (1 / (2 * √f)) = √f := by
  field_simp
  rw [Real.sq_sqrt (by positivity)]
  ring

/-- For f > 0, the Poole lowering 3/4 + f/2 exceeds the Poole–Frenkel lowering √f by 1/4 + (√f − 1)²/2, all in units of W. -/
theorem gap_between_poole_and_poole_frenkel_lowerings (f : ℝ) (hf : 0 < f) :
    3 / 4 + f / 2 - √f = 1 / 4 + (√f - 1) ^ 2 / 2 := by
  grind

/-- For t > 0, the apparent permittivity ratio ε_app/ε = (1+t)²/(4t), minus 1, equals (1−t)²/(4t). -/
theorem apparent_permittivity_ratio_minus_one (t : ℝ) (ht : 0 < t) :
    (1 + t) ^ 2 / (4 * t) - 1 = (1 - t) ^ 2 / (4 * t) := by
  field_simp
  ring

end PooleToPooleFrenkelCrossoverIn
